import Mathlib

/-!
# Welton's estimate of the Lamb shift: prefactors and Z dependence

Vacuum field fluctuations displace a nonrelativistic electron bound to a point nucleus of charge Ze, with Zα ≪ 1. Welton's model treats the electron as free for photon energies between η(Zα)²mc² and ξmc² (ξ, η assumed positive constants). It raises an ns level by (4α/3π)(Zα)⁴mc²L/n³, with L = ln[ξ/(η(Zα)²)], and leaves p levels unshifted. For comparison, the 1s shift is also computed in second-order perturbation theory with the dipole coupling (e/m)A·p, subtracting the free-electron term.

Symbols: kk is the photon wave number k, ms the electron mass m, hb the reduced Planck constant ħ, cc the speed of light c, e0 the vacuum permittivity ε₀, and al the fine-structure constant α, so e² = 4πε₀ħcα. uu is the photon energy u = ħck, dd an excitation energy U above 1s, and zz the nuclear charge number Z, treated as continuous. Kc is ξ/(100η), so L = log(100·Kc/(zz·al)²).
-/

open Real

namespace WeltonSEstimateOfTheLamb

/-- The product of the wave-vector density k²/(2π²), the polarisation factor 2/3, the coupling e²/m² and the squared vector-potential amplitude times volume, ħ/(2ε₀ck), equals 2α/(3πm²c²) times the photon energy ħck times ħc, which is du/dk. -/
theorem second_order_mode_factor_in_photon_energy (kk ms hb cc e0 al : ℝ) (hkk : 0 < kk) (hms : 0 < ms) (hhb : 0 < hb) (hcc : 0 < cc)
    (he0 : 0 < e0) (hal : 0 < al) :
    kk ^ 2 / (2 * π ^ 2) * (2 / 3) * (4 * π * e0 * hb * cc * al) / ms ^ 2 * hb / (2 * e0 * cc * kk) = 2 * al / (3 * π * ms ^ 2 * cc ^ 2) * (hb * cc * kk) * (hb * cc) := by
  field_simp
  ring

/-- For positive photon energy u and excitation energy U, the free-electron value 1 minus the bound-electron fraction u/(u + U) of the second-order energy equals U/(u + U). -/
theorem free_minus_bound_energy_fraction (uu dd : ℝ) (huu : 0 < uu) (hdd : 0 < dd) :
    1 - uu / (uu + dd) = dd / (uu + dd) := by
  field_simp
  ring

/-- The second-order prefactor 2α/(3πm²c²), multiplied by the sum-rule factor ħ²/2, equals Welton's prefactor (1/6)(2α/π)ƛ², where ƛ = ħ/(mc) is the reduced Compton wavelength. -/
theorem second_order_prefactor_eq_welton_prefactor (ms hb cc al : ℝ) (hms : 0 < ms) (hhb : 0 < hb) (hcc : 0 < cc) (hal : 0 < al) :
    2 * al / (3 * π * ms ^ 2 * cc ^ 2) * hb ^ 2 / 2 = 1 / 6 * (2 * al / π) * (hb / (ms * cc)) ^ 2 := by
  ring

/-- For n = 2, the coefficient (4α/3π)/n³ of (Zα)⁴mc²L in the ns shift equals α/(6π). -/
theorem shift_coefficient_of_2s_level (al : ℝ) (hal : 0 < al) :
    4 * al / (3 * π) / 2 ^ 3 = al / (6 * π) := by
  ring

/-- Where L is nonzero, the Z-dependent factor f = Z⁴L of the shift has the local exponent Z·(df/dZ)/f = 4 − 2/L. -/
theorem local_z_exponent_eq_four_sub_two_div_log (Kc al zz : ℝ) (hKc : 0 < Kc) (hal : 0 < al) (hzz : 0 < zz)
    (hne : zz ^ 4 * log (100 * Kc / (zz * al) ^ 2) ≠ 0)
    (hne1 : log (100 * Kc / (zz * al) ^ 2) ≠ 0) :
    zz * deriv (fun zz ↦ zz ^ 4 * log (100 * Kc / (zz * al) ^ 2)) zz / (zz ^ 4 * log (100 * Kc / (zz * al) ^ 2)) = 4 - 2 / log (100 * Kc / (zz * al) ^ 2) := by
  have hder : HasDerivAt (fun zz ↦ zz ^ 4 * log (100 * Kc / (zz * al) ^ 2)) _ zz :=
    ((hasDerivAt_id' _).fun_pow 4).fun_mul (((hasDerivAt_const _ (100 * Kc)).fun_div (((hasDerivAt_id' _).mul_const al).fun_pow 2) (by positivity)).log (by positivity))
  rw [hder.deriv]
  grind

end WeltonSEstimateOfTheLamb
